import Mathlib

/-!
# Threshold field and current density in the collector layer of an npn transistor

An n⁻ silicon collector layer of width w and donor density nd lies between the base and an n⁺ substrate. Electrons cross it at the saturated velocity vv. Their density exceeds nd, so the field magnitude peaks at the substrate; at threshold this peak equals the critical field fc. Holes made by impact ionisation are left out of the space charge. The voltage drop across the layer is v, the permittivity is ep and the elementary charge is qq.

The electron density minus nd at threshold is nA if the field spans the whole layer, and nB if it fills only a width 2v/fc next to the substrate, the rest being neutral and free of voltage drop. The threshold current density is qq·vv·(nd + nA) or qq·vv·(nd + nB), respectively.
-/

open Real

namespace ThresholdFieldAndCurrentDensityIn

/-- With the excess electron density nA of the full-layer case, the field magnitude at the base end, fc − qq·nA·w/ep, equals 2v/w − fc. -/
theorem field_at_base_end_of_full_layer (fc w v ep qq nA : ℝ) (hfc : 0 < fc) (hw : 0 < w) (hv : 0 < v) (hep : 0 < ep)
    (hqq : 0 < qq) (enA : nA = 2 * ep * (fc * w - v) / (qq * w ^ 2)) :
    fc - qq * nA * w / ep = 2 * v / w - fc := by
  subst enA
  field_simp
  ring

/-- With the excess electron density nB of the partial-width case, the field rise across the width 2v/fc equals the critical field fc. -/
theorem field_rise_across_partial_width_eq_critical_field (fc v ep qq nB : ℝ) (hfc : 0 < fc) (hv : 0 < v) (hep : 0 < ep) (hqq : 0 < qq)
    (enB : nB = ep * fc ^ 2 / (2 * qq * v)) :
    qq * nB * (2 * v / fc) / ep = fc := by
  subst enB
  field_simp

/-- At the voltage fc·w/2, the full-layer formula gives the excess electron density ep·fc/(qq·w). -/
theorem full_layer_excess_density_at_half_critical_voltage (fc w ep qq : ℝ) (hfc : 0 < fc) (hw : 0 < w) (hep : 0 < ep) (hqq : 0 < qq) :
    2 * ep * (fc * w - fc * w / 2) / (qq * w ^ 2) = ep * fc / (qq * w) := by
  field_simp
  ring

/-- At the voltage fc·w/2, the partial-width formula gives the excess electron density ep·fc/(qq·w). -/
theorem partial_width_excess_density_at_half_critical_voltage (fc w ep qq : ℝ) (hfc : 0 < fc) (hw : 0 < w) (hep : 0 < ep) (hqq : 0 < qq) :
    ep * fc ^ 2 / (2 * qq * (fc * w / 2)) = ep * fc / (qq * w) := by
  field_simp

/-- At the voltage fc·w/2, the derivative of the partial-width excess electron density with respect to voltage is −2ep/(qq·w²). -/
theorem partial_width_excess_density_slope_at_half_critical_voltage (fc w ep qq : ℝ) (hfc : 0 < fc) (hw : 0 < w) (hep : 0 < ep) (hqq : 0 < qq) :
    deriv (fun v ↦ ep * fc ^ 2 / (2 * qq * v)) (fc * w / 2) = (-2) * ep / (qq * w ^ 2) := by
  have hder : HasDerivAt (fun v ↦ ep * fc ^ 2 / (2 * qq * v)) _ (fc * w / 2) :=
    (hasDerivAt_const _ (ep * fc ^ 2)).fun_div ((hasDerivAt_id' _).const_mul (2 * qq)) (by positivity)
  rw [hder.deriv]
  field_simp
  ring

/-- The derivative of the full-layer excess electron density with respect to voltage is −2ep/(qq·w²) at every positive voltage v. -/
theorem full_layer_excess_density_slope (fc w v ep qq : ℝ) (hfc : 0 < fc) (hw : 0 < w) (hv : 0 < v) (hep : 0 < ep) (hqq : 0 < qq) :
    deriv (fun v ↦ 2 * ep * (fc * w - v) / (qq * w ^ 2)) v = (-2) * ep / (qq * w ^ 2) := by
  have hder : HasDerivAt (fun v ↦ 2 * ep * (fc * w - v) / (qq * w ^ 2)) _ v :=
    (((hasDerivAt_id' _).const_sub (fc * w)).const_mul (2 * ep)).div_const (qq * w ^ 2)
  rw [hder.deriv]
  ring

/-- In the full-layer formula, the reciprocal of the derivative of the threshold current density with respect to voltage is −w²/(2ep·vv). -/
theorem full_layer_reciprocal_slope_of_threshold_current (fc w v ep qq nd vv : ℝ) (hfc : 0 < fc) (hw : 0 < w) (hv : 0 < v) (hep : 0 < ep)
    (hqq : 0 < qq) (hnd : 0 < nd) (hvv : 0 < vv)
    (hne : deriv (fun v ↦ qq * vv * (nd + 2 * ep * (fc * w - v) / (qq * w ^ 2))) v ≠ 0) :
    1 / deriv (fun v ↦ qq * vv * (nd + 2 * ep * (fc * w - v) / (qq * w ^ 2))) v = (-w ^ 2) / (2 * ep * vv) := by
  have hder : HasDerivAt (fun v ↦ qq * vv * (nd + 2 * ep * (fc * w - v) / (qq * w ^ 2))) _ v :=
    (((((hasDerivAt_id' _).const_sub (fc * w)).const_mul (2 * ep)).div_const (qq * w ^ 2)).const_add nd).const_mul (qq * vv)
  rw [hder.deriv]
  field_simp

/-- In the partial-width formula, the reciprocal of the derivative of the threshold current density with respect to voltage is −v/(qq·vv·nB). -/
theorem partial_width_reciprocal_slope_of_threshold_current (fc v ep qq nd vv nB : ℝ) (hfc : 0 < fc) (hv : 0 < v) (hep : 0 < ep) (hqq : 0 < qq)
    (hnd : 0 < nd) (hvv : 0 < vv)
    (hne : deriv (fun v ↦ qq * vv * (nd + ep * fc ^ 2 / (2 * qq * v))) v ≠ 0)
    (enB : nB = ep * fc ^ 2 / (2 * qq * v)) :
    1 / deriv (fun v ↦ qq * vv * (nd + ep * fc ^ 2 / (2 * qq * v))) v = (-v) / (qq * vv * nB) := by
  subst enB
  have hder : HasDerivAt (fun v ↦ qq * vv * (nd + ep * fc ^ 2 / (2 * qq * v))) _ v :=
    (((hasDerivAt_const _ (ep * fc ^ 2)).fun_div ((hasDerivAt_id' _).const_mul (2 * qq)) (by positivity)).const_add nd).const_mul (qq * vv)
  rw [hder.deriv]
  field_simp
  ring

end ThresholdFieldAndCurrentDensityIn
